import Mathlib

/-!
# Fluorine dependence and build-up of the gain in an ArF discharge

An ArF laser discharge contains F₂ at constant density x. Excited argon precursors are produced at constant rate Ss per volume and react with F₂ to form ArF* excimers with rate coefficient kfs. The precursor density Pt and excimer density Nt at time t obey dPt/dt = Ss − G1·Pt and dNt/dt = kfs·x·Pt − G2·Nt, where G1 and G2 are the total loss rates per precursor and per excimer. Pumping starts at t = 0 with Pt and Nt zero, and ratio denotes Nt divided by its steady value kfs·x·Ss/(G1·G2).

The gain is taken proportional to Nt. Its steady value is proportional to the product of x/(x+a), the fraction of precursors forming an excimer, and b/(x+b), the excimer lifetime relative to its fluorine-free value. The positive constants a and b are the F₂ densities at which these respective factors equal one half.
-/

open Real

namespace FluorineDependenceAndBuildUpOf

/-- The derivative of the steady-state gain factor b·x/((x+a)(x+b)) with respect to the fluorine density x is b(ab − x²)/((x+a)²(x+b)²). -/
theorem steady_gain_factor_deriv_fluorine_density (x a b : ℝ) (hx : 0 < x) (ha : 0 < a) (hb : 0 < b) :
    deriv (fun x ↦ b * x / ((x + a) * (x + b))) x = b * (a * b - x ^ 2) / ((x + a) ^ 2 * (x + b) ^ 2) := by
  have hder : HasDerivAt (fun x ↦ b * x / ((x + a) * (x + b))) _ x :=
    ((hasDerivAt_id' _).const_mul b).fun_div (((hasDerivAt_id' _).add_const a).fun_mul ((hasDerivAt_id' _).add_const b)) (by positivity)
  rw [hder.deriv]
  ring

/-- The fraction of precursors that form an excimer at fluorine density ab/x equals the relative excimer lifetime b/(x+b) at fluorine density x. -/
theorem formation_fraction_at_ab_div_x_eq_lifetime_factor (x a b : ℝ) (hx : 0 < x) (ha : 0 < a) (hb : 0 < b) :
    a * b / x / (a * b / x + a) = b / (x + b) := by
  field_simp
  ring

/-- For t > 0, the precursor density Pt = (Ss/G1)(1 − exp(−G1·t)) satisfies the rate equation dPt/dt = Ss − G1·Pt. -/
theorem precursor_density_satisfies_rate_equation (t G1 Ss Pt : ℝ) (ht : 0 < t) (hG1 : 0 < G1) (hSs : 0 < Ss)
    (ePt : Pt = Ss / G1 * (1 - exp ((-G1) * t))) :
    deriv (fun t ↦ Ss / G1 * (1 - exp ((-G1) * t))) t = Ss - G1 * Pt := by
  subst ePt
  have hder : HasDerivAt (fun t ↦ Ss / G1 * (1 - exp ((-G1) * t))) _ t :=
    (((hasDerivAt_id' _).const_mul (-G1)).exp.const_sub 1).const_mul (Ss / G1)
  rw [hder.deriv]
  field_simp
  ring

/-- For G1 ≠ G2 and t > 0, the excimer density Nt = (kfs·x·Ss/(G1·G2))·ratio, with ratio = 1 − (G2·exp(−G1·t) − G1·exp(−G2·t))/(G2 − G1), satisfies dNt/dt = kfs·x·Pt − G2·Nt. Here the precursor density is Pt = (Ss/G1)(1 − exp(−G1·t)). -/
theorem excimer_density_satisfies_rate_equation (x t G1 G2 kfs Ss ratio Nt Pt : ℝ) (hx : 0 < x) (ht : 0 < t) (hG1 : 0 < G1)
    (hG2 : 0 < G2) (hkfs : 0 < kfs) (hSs : 0 < Ss) (hne : G2 - G1 ≠ 0)
    (eratio : ratio = 1 - (G2 * exp ((-G1) * t) - G1 * exp ((-G2) * t)) / (G2 - G1))
    (eNt : Nt = kfs * x * Ss / (G1 * G2) * ratio)
    (ePt : Pt = Ss / G1 * (1 - exp ((-G1) * t))) :
    deriv (fun t ↦ kfs * x * Ss / (G1 * G2) * (1 - (G2 * exp ((-G1) * t) - G1 * exp ((-G2) * t)) / (G2 - G1))) t = kfs * x * Pt - G2 * Nt := by
  subst ePt eNt eratio
  have hder : HasDerivAt (fun t ↦ kfs * x * Ss / (G1 * G2) * (1 - (G2 * exp ((-G1) * t) - G1 * exp ((-G2) * t)) / (G2 - G1))) _ t :=
    ((((((hasDerivAt_id' _).const_mul (-G1)).exp.const_mul G2).fun_sub (((hasDerivAt_id' _).const_mul (-G2)).exp.const_mul G1)).div_const (G2 - G1)).const_sub 1).const_mul (kfs * x * Ss / (G1 * G2))
  rw [hder.deriv]
  field_simp
  ring

/-- For G1 ≠ G2 and t > 0, the excimer density relative to its steady value, 1 − (G2·exp(−G1·t) − G1·exp(−G2·t))/(G2 − G1), has the time derivative G1·G2·(exp(−G1·t) − exp(−G2·t))/(G2 − G1). -/
theorem normalized_excimer_density_time_deriv (t G1 G2 : ℝ) (ht : 0 < t) (hG1 : 0 < G1) (hG2 : 0 < G2) (hne : G2 - G1 ≠ 0) :
    deriv (fun t ↦ 1 - (G2 * exp ((-G1) * t) - G1 * exp ((-G2) * t)) / (G2 - G1)) t = G1 * G2 * (exp ((-G1) * t) - exp ((-G2) * t)) / (G2 - G1) := by
  have hder : HasDerivAt (fun t ↦ 1 - (G2 * exp ((-G1) * t) - G1 * exp ((-G2) * t)) / (G2 - G1)) _ t :=
    (((((hasDerivAt_id' _).const_mul (-G1)).exp.const_mul G2).fun_sub (((hasDerivAt_id' _).const_mul (-G2)).exp.const_mul G1)).div_const (G2 - G1)).const_sub 1
  rw [hder.deriv]
  ring

end FluorineDependenceAndBuildUpOf
